import Mathlib

/-!
# Growth per cycle with incomplete alternating pulses

A II–VI compound grows on a (001) surface in cycles of a cation pulse followed by an anion pulse. Cations are taken up only on anion-terminated sites and anions only on cation-terminated sites; each uptake switches the termination. Nothing taken up desorbs, and the number of sites is constant. A cation pulse converts the fraction p of the anion-terminated sites, an anion pulse the fraction q of the cation-terminated sites.

The cation-terminated fraction of all sites is f0, f1, f2 before the first, second and third cycle, b0 and b1 after the cation pulse of the first and second cycle, and fst before each cycle in the steady state. The steady growth per cycle g = pq/D, with D = p + q − pq, is counted in cation–anion pairs per site; w is a desired value of it. The deviation from fst is multiplied by r = (1 − p)(1 − q) in each cycle.
-/

open Real

namespace GrowthPerCycleWithIncompleteAlternating

/-- The total cation uptake per site over the first three cycles is 3g − p(f0 − fst)(1 − r³)/D. -/
theorem total_cation_uptake_three_cycles (p q f0 D b0 f1 b1 f2 fst g r : ℝ) (hp : 0 < p) (hq : 0 < q) (hf0 : 0 < f0) (hne : D ≠ 0)
    (eD : D = p + q - p * q) (eb0 : b0 = f0 + p * (1 - f0)) (ef1 : f1 = (1 - q) * b0)
    (eb1 : b1 = f1 + p * (1 - f1)) (ef2 : f2 = (1 - q) * b1) (efst : fst = p * (1 - q) / D)
    (eg : g = p * q / D) (er : r = (1 - p) * (1 - q)) :
    p * (1 - f0) + p * (1 - f1) + p * (1 - f2) = 3 * g - p * (f0 - fst) * (1 - r ^ 3) / D := by
  subst er eg efst ef2 eb1 ef1 eb0 eD
  field_simp
  ring

/-- The derivative of the steady growth per cycle with respect to the converted fraction p of the cation pulse, at fixed q, is q²/D². -/
theorem deriv_steady_growth_wrt_cation_fraction (p q D : ℝ) (hp : 0 < p) (hq : 0 < q) (hne : p + q - p * q ≠ 0) (hne1 : D ^ 2 ≠ 0)
    (eD : D = p + q - p * q) :
    deriv (fun p ↦ p * q / (p + q - p * q)) p = q ^ 2 / D ^ 2 := by
  subst eD
  have hder : HasDerivAt (fun p ↦ p * q / (p + q - p * q)) _ p :=
    ((hasDerivAt_id' _).mul_const q).fun_div (((hasDerivAt_id' _).add_const q).fun_sub ((hasDerivAt_id' _).mul_const q)) hne
  rw [hder.deriv]
  ring

/-- The derivative of the steady growth per cycle with respect to the converted fraction q of the anion pulse, at fixed p, is p²/D². -/
theorem deriv_steady_growth_wrt_anion_fraction (p q D : ℝ) (hp : 0 < p) (hq : 0 < q) (hne : p + q - p * q ≠ 0) (hne1 : D ^ 2 ≠ 0)
    (eD : D = p + q - p * q) :
    deriv (fun q ↦ p * q / (p + q - p * q)) q = p ^ 2 / D ^ 2 := by
  subst eD
  have hder : HasDerivAt (fun q ↦ p * q / (p + q - p * q)) _ q :=
    ((hasDerivAt_id' _).const_mul p).fun_div (((hasDerivAt_id' _).const_add p).fun_sub ((hasDerivAt_id' _).const_mul p)) hne
  rw [hder.deriv]
  ring

/-- With the value wq/(q − w + wq) for the converted fraction of the cation pulse, the formula for the steady growth per cycle gives the desired value w. -/
theorem steady_growth_at_required_cation_fraction (q w : ℝ) (hq : 0 < q) (hw : 0 < w)
    (hne : w * q / (q - w + w * q) + q - w * q / (q - w + w * q) * q ≠ 0)
    (hne1 : q - w + w * q ≠ 0) :
    w * q / (q - w + w * q) * q / (w * q / (q - w + w * q) + q - w * q / (q - w + w * q) * q) = w := by
  grind

end GrowthPerCycleWithIncompleteAlternating
